import Mathlib

/-!
# Spacer edges around a semi-elliptical mandrel end

In spacer patterning, films of uniform thickness grow on the vertical sidewalls of a mandrel. Seen from above, the mandrel has straight parallel flanks a distance 2b apart and a rounded end, taken as the semi-ellipse x = a cos φ, y = b sin φ. The x axis runs along the centre line towards the tip, with x = 0 where the flanks stop being straight; a is the length of the rounded end along x, and phi is the ellipse parameter φ. A spacer edge lies at the distance d > 0 outwards from the mandrel edge along its normal. Its point belonging to φ has the coordinates X and Y, and w is the length of the normal vector (b cos φ, a sin φ). The elongation is q = a − b, so q = 0 is the semicircle. The mandrel edge's radii of curvature, b²/a at the tip and a²/b at the start of the flank, are premises.
-/

open Real

namespace SpacerEdgesAroundASemiElliptical

/-- Each point (X, Y) of the spacer edge lies at the distance d from the point of the mandrel edge with the same φ. -/
theorem spacer_edge_point_at_distance_d (a b d phi w X Y : ℝ) (ha : 0 < a) (hb : 0 < b) (hd : 0 < d) (hphi : 0 < phi)
    (hne : w ≠ 0) (ew : w = √(b ^ 2 * (cos phi) ^ 2 + a ^ 2 * (sin phi) ^ 2))
    (eX : X = a * cos phi + d * b * cos phi / w) (eY : Y = b * sin phi + d * a * sin phi / w) :
    (X - a * cos phi) ^ 2 + (Y - b * sin phi) ^ 2 = d ^ 2 := by
  subst eY eX ew
  grind

/-- The displacement from a point of the elliptical mandrel edge to the spacer edge point with the same φ is perpendicular to the tangent of the mandrel edge. -/
theorem spacer_displacement_perpendicular_to_mandrel_edge (a b d phi w X Y : ℝ) (ha : 0 < a) (hb : 0 < b) (hd : 0 < d) (hphi : 0 < phi)
    (hne : w ≠ 0) (ew : w = √(b ^ 2 * (cos phi) ^ 2 + a ^ 2 * (sin phi) ^ 2))
    (eX : X = a * cos phi + d * b * cos phi / w) (eY : Y = b * sin phi + d * a * sin phi / w) :
    deriv (fun phi ↦ a * cos phi) phi * (X - a * cos phi) + deriv (fun phi ↦ b * sin phi) phi * (Y - b * sin phi) = 0 := by
  subst eY eX ew
  have hder1 : HasDerivAt (fun phi ↦ a * cos phi) _ phi :=
    (hasDerivAt_id' _).cos.const_mul a
  have hder2 : HasDerivAt (fun phi ↦ b * sin phi) _ phi :=
    (hasDerivAt_id' _).sin.const_mul b
  rw [hder1.deriv, hder2.deriv]
  ring

/-- At φ = π/2, the x coordinate of the spacer edge is zero. -/
theorem spacer_edge_x_eq_zero_at_phi_pi_div_two (a b d : ℝ) (ha : 0 < a) (hb : 0 < b) (hd : 0 < d)
    (hne : √(b ^ 2 * (cos (π / 2)) ^ 2 + a ^ 2 * (sin (π / 2)) ^ 2) ≠ 0) :
    a * cos (π / 2) + d * b * cos (π / 2) / √(b ^ 2 * (cos (π / 2)) ^ 2 + a ^ 2 * (sin (π / 2)) ^ 2) = 0 := by
  norm_num

/-- At the semicircle, the derivative of the mandrel edge's radius of curvature at the tip with respect to the elongation q is −1. -/
theorem deriv_tip_curvature_radius_at_semicircle (b : ℝ) (hb : 0 < b) (hne : b + 0 ≠ 0) :
    deriv (fun q ↦ b ^ 2 / (b + q)) 0 = -1 := by
  have hder : HasDerivAt (fun q ↦ b ^ 2 / (b + q)) _ 0 :=
    (hasDerivAt_const _ (b ^ 2)).fun_div ((hasDerivAt_id' _).const_add b) (by positivity)
  rw [hder.deriv]
  field_simp
  ring

/-- At the semicircle, the derivative of the mandrel edge's radius of curvature at the start of the flank with respect to the elongation q is 2. -/
theorem deriv_flank_start_curvature_radius_at_semicircle (b : ℝ) (hb : 0 < b) :
    deriv (fun q ↦ (b + q) ^ 2 / b) 0 = 2 := by
  have hder : HasDerivAt (fun q ↦ (b + q) ^ 2 / b) _ 0 :=
    (((hasDerivAt_id' _).const_add b).fun_pow 2).div_const b
  rw [hder.deriv]
  field_simp
  ring

/-- The centre of curvature belonging to the tip lies at x = a − b²/a. At the semicircle, the derivative of this position with respect to the elongation q is 2. -/
theorem deriv_tip_curvature_center_at_semicircle (b : ℝ) (hb : 0 < b) (hne : b + 0 ≠ 0) :
    deriv (fun q ↦ b + q - b ^ 2 / (b + q)) 0 = 2 := by
  have hder : HasDerivAt (fun q ↦ b + q - b ^ 2 / (b + q)) _ 0 :=
    ((hasDerivAt_id' _).const_add b).fun_sub ((hasDerivAt_const _ (b ^ 2)).fun_div ((hasDerivAt_id' _).const_add b) (by positivity))
  rw [hder.deriv]
  field_simp
  ring

end SpacerEdgesAroundASemiElliptical
